import Mathlib

/-!
# Thermal oxidation of silicon: the quasi-steady profile and first-order storage corrections

A planar oxide of thickness x grows on silicon from zero thickness during time T. Oxidant diffuses (diffusivity D) from the outer surface, where its density is Cs, and reacts at the interface with first-order rate constant k; unit oxide volume binds N molecules. z is depth, A = 2D/k, B = 2D·Cs/N, ep = Cs/N, y = 2x/A, p = 1+y.

Neglecting oxidant storage (the quasi-steady assumption) gives the straight profile C₀(z) = Cs(1−2z/(2x+A)) and the thickness xq, the positive root of xq²+A·xq = BT. With storage, x²+Ax+ep·g·x² = BT, where g is the depth-weighted mean of density/Cs; g0 is its value for C₀. To first order in ep, storage reduces the thickness at given T by the fraction ep·loss and adds ep·u₁(s), with s = 2z/A, to density/Cs at given x.
-/

open Real

namespace ThermalOxidationOfSiliconTheQuasi

/-- For the straight profile, the diffusive flux −D·dC₀/dz at any depth z > 0 equals the interface reaction rate k·C₀(x), with k = 2D/A. -/
theorem straight_profile_flux_eq_reaction_rate (x A z D Cs : ℝ) (hx : 0 < x) (hA : 0 < A) (hz : 0 < z) (hD : 0 < D) (hCs : 0 < Cs) :
    (-D) * deriv (fun z ↦ Cs * (1 - 2 * z / (2 * x + A))) z = 2 * D / A * (Cs * (1 - 2 * x / (2 * x + A))) := by
  have hder : HasDerivAt (fun z ↦ Cs * (1 - 2 * z / (2 * x + A))) _ z :=
    ((((hasDerivAt_id' _).const_mul 2).div_const (2 * x + A)).const_sub 1).const_mul Cs
  rw [hder.deriv]
  field_simp
  ring

/-- The growth rate k·C₀(x)/N given by the straight profile, with k = 2D/A, equals B/(2x + A), with B = 2D·Cs/N. -/
theorem growth_rate_from_straight_profile (x A D N Cs : ℝ) (hx : 0 < x) (hA : 0 < A) (hD : 0 < D) (hN : 0 < N) (hCs : 0 < Cs) :
    2 * D / A * (Cs * (1 - 2 * x / (2 * x + A))) / N = 2 * D * Cs / N / (2 * x + A) := by
  field_simp
  ring

/-- For T > 0, the quasi-steady thickness xq = (√(A² + 4BT) − A)/2 has derivative B/(2xq + A) with respect to T. -/
theorem time_derivative_of_quasi_steady_thickness (A B T xq : ℝ) (hA : 0 < A) (hB : 0 < B) (hT : 0 < T) (hne : 2 * xq + A ≠ 0)
    (exq : xq = (√(A ^ 2 + 4 * B * T) - A) / 2) :
    deriv (fun T ↦ (√(A ^ 2 + 4 * B * T) - A) / 2) T = B / (2 * xq + A) := by
  subst exq
  have hder : HasDerivAt (fun T ↦ (√(A ^ 2 + 4 * B * T) - A) / 2) _ T :=
    (((((hasDerivAt_id' _).const_mul (4 * B)).const_add (A ^ 2)).sqrt (by positivity)).sub_const A).div_const 2
  rw [hder.deriv]
  ring

/-- The diffusion time x²/D divided by the quasi-steady growth time x/(dx/dT), written as x(2x + A)/(2D·ep), equals ep·2x/(2x + A). -/
theorem ratio_of_diffusion_time_to_growth_time (x A ep D : ℝ) (hx : 0 < x) (hA : 0 < A) (hep : 0 < ep) (hD : 0 < D) :
    x ^ 2 / D / (x * (2 * x + A) / (2 * D * ep)) = 2 * ep * x / (2 * x + A) := by
  field_simp

/-- The expression x²/2 − 2x³/(3(2x + A)) for the first moment of C₀/Cs over the film, multiplied by 2/x², equals g0 = 1 − 4x/(3(2x + A)). -/
theorem weighted_mean_of_straight_profile_simplifies (x A g0 : ℝ) (hx : 0 < x) (hA : 0 < A) (eg0 : g0 = 1 - 4 * x / (3 * (2 * x + A))) :
    2 / x ^ 2 * (x ^ 2 / 2 - 2 * x ^ 3 / (3 * (2 * x + A))) = g0 := by
  subst eg0
  field_simp
  ring

/-- With x = Ay/2 and g0 = 1 − 4x/(3(2x + A)), the coefficient x·g0/(2x + A) of ep in the relative loss of thickness equals loss = y(y + 3)/(6p²). -/
theorem thickness_loss_coefficient_in_scaled_thickness (A y p loss : ℝ) (hA : 0 < A) (hy : 0 < y) (ep : p = 1 + y)
    (eloss : loss = y * (y + 3) / (6 * p ^ 2)) :
    A * y / 2 * (1 - 4 * (A * y / 2) / (3 * (2 * (A * y / 2) + A))) / (2 * (A * y / 2) + A) = loss := by
  subst eloss ep
  field_simp
  ring

/-- The first-order profile correction u₁(s) = s³/(6p³) − (y³ + 3y² + 6y + 6)s/(6p⁴) takes the value −(p³ − 1)/(3p⁴) at the interface s = y. -/
theorem profile_correction_at_interface (y p : ℝ) (hy : 0 < y) (ep : p = 1 + y) :
    y ^ 3 / (6 * (1 + y) ^ 3) - (y ^ 3 + 3 * y ^ 2 + 6 * y + 6) * y / (6 * (1 + y) ^ 4) = (-(p ^ 3 - 1)) / (3 * p ^ 4) := by
  subst ep
  field_simp
  ring

/-- The coefficient y²(3 + y)/(6(1 + y)) of ep in the scaled time 2BT/A², taken at y = 2x/A and multiplied by A²/2, equals x²·g0, the coefficient of ep in the first-order growth law. -/
theorem scaled_time_correction_matches_storage_term (x A g0 : ℝ) (hx : 0 < x) (hA : 0 < A) (eg0 : g0 = 1 - 4 * x / (3 * (2 * x + A))) :
    A ^ 2 / 2 * (2 * x / A) ^ 2 * (3 + 2 * x / A) / (6 * (1 + 2 * x / A)) = x ^ 2 * g0 := by
  subst eg0
  field_simp
  ring

end ThermalOxidationOfSiliconTheQuasi
